import Mathlib

/-!
# The Howl–Mann equation for tracer-gas leak testing of a sealed package

A sealed package with an initially tracer-free cavity of volume Vs is held for a time ta in tracer gas at partial pressure Ps, then waits a time r·ta in tracer-free surroundings. The reading R is the tracer throughput then leaving it. The gases are ideal and at one constant temperature, the leak is molecular, and neither leak nor walls store tracer.

Cs is the leak's conductance for the tracer, and t is the time since pressurisation began. The standard air rate L is the leak's air throughput from reference pressure Pr into vacuum. With gs = √(M_air/M_tracer), the square root of the molecular mass ratio, Cs = gs·L/Pr. The scaled leak rate is x = gs·L·ta/(Vs·Pr). The Howl–Mann equation reads

R = (Ps/Pr)·L·gs·[1 − exp(−L·gs·ta/(Vs·Pr))]·exp(−L·gs·r·ta/(Vs·Pr)).

All quantities are taken positive.
-/

open Real

namespace TheHowlMannEquationForTracer

/-- During pressurisation, the cavity tracer pressure p(t) = Ps·(1 − exp(−Cs·t/Vs)) satisfies the flow balance Vs·dp/dt = Cs·(Ps − p). -/
theorem filling_pressure_satisfies_flow_balance (t Cs Vs Ps : ℝ) (ht : 0 < t) (hCs : 0 < Cs) (hVs : 0 < Vs) (hPs : 0 < Ps) :
    Vs * deriv (fun t ↦ Ps * (1 - exp ((-Cs) * t / Vs))) t = Cs * (Ps - Ps * (1 - exp ((-Cs) * t / Vs))) := by
  have hder : HasDerivAt (fun t ↦ Ps * (1 - exp ((-Cs) * t / Vs))) _ t :=
    ((((hasDerivAt_id' _).const_mul (-Cs)).div_const Vs).exp.const_sub 1).const_mul Ps
  rw [hder.deriv]
  field_simp
  ring

/-- With the standard air rate written as L = x·Vs·Pr/(gs·ta) and the wait as r·ta, the Howl–Mann expression for the reading equals (Ps·Vs/ta)·x·(1 − exp(−x))·exp(−r·x). -/
theorem howl_mann_reading_in_scaled_leak_rate (x r Vs Ps Pr gs ta : ℝ) (hx : 0 < x) (hr : 0 < r) (hVs : 0 < Vs) (hPs : 0 < Ps)
    (hPr : 0 < Pr) (hgs : 0 < gs) (hta : 0 < ta) :
    Ps / Pr * (x * Vs * Pr / (gs * ta)) * gs * (1 - exp ((-(x * Vs * Pr / (gs * ta))) * gs * ta / (Vs * Pr))) * exp ((-(x * Vs * Pr / (gs * ta))) * gs * (r * ta) / (Vs * Pr)) = Ps * Vs / ta * x * (1 - exp (-x)) * exp ((-r) * x) := by
  field_simp

/-- The function x·exp(−r·x), which is the scaled reading R·ta/(Ps·Vs) without its filling factor 1 − exp(−x), has derivative (1 − r·x)·exp(−r·x) with respect to the scaled leak rate x. -/
theorem derivative_of_scaled_reading_without_filling_factor (x r : ℝ) (hx : 0 < x) (hr : 0 < r) :
    deriv (fun x ↦ x * exp ((-r) * x)) x = (1 - r * x) * exp ((-r) * x) := by
  have hder : HasDerivAt (fun x ↦ x * exp ((-r) * x)) _ x :=
    (hasDerivAt_id' _).fun_mul ((hasDerivAt_id' _).const_mul (-r)).exp
  rw [hder.deriv]
  ring

end TheHowlMannEquationForTracer
